import Mathlib

/-!
# Autocatalytic ageing of a stored hydride gas

An ideal, uniform hydride gas decomposes irreversibly in a closed, rigid, isothermal vessel, at first order on both the wall and its own porous deposit. Pressures and mole fractions refer to germane, GeH₄ → Ge + 2 H₂.

Vs is the volume, Aws the wall area, n0s the initial moles of hydride, p0s the fill pressure, aas the deposit's area per mole, and rhos the moles of old deposit per mole of charge. kws and kds are the moles decomposed per time, area and concentration on wall and deposit respectively. xs is the conversion (fraction decomposed), ts the time since filling. The rate constants are K0 = kws·Aws/Vs and K1 = kds·aas·n0s/Vs, with Ssum = K0 + K1. The ageing curve (conversion against time) is Xt = K0·(exp(Ssum·ts) − 1)/(K1 + K0·exp(Ssum·ts)). gs is the common Arrhenius factor multiplying both rate constants when the storage temperature changes.
-/

open Real

namespace AutocatalyticAgeingOfAStoredHydride

/-- The hydride consumed per unit time on the wall and on n0s·xs moles of deposit, divided by the charge n0s, equals (K0 + K1·xs)(1 − xs), with K0 and K1 written out in the vessel's parameters. -/
theorem mole_balance_gives_autocatalytic_rate (kws kds aas Aws Vs n0s xs : ℝ) (hkws : 0 < kws) (hkds : 0 < kds) (haas : 0 < aas)
    (hAws : 0 < Aws) (hVs : 0 < Vs) (hn0s : 0 < n0s) (hxs : 0 < xs) :
    (kws * Aws + kds * aas * n0s * xs) * (n0s * (1 - xs) / Vs) / n0s = (kws * Aws / Vs + kds * aas * n0s / Vs * xs) * (1 - xs) := by
  field_simp

/-- At every positive time, the time derivative of the ageing curve equals (K0 + K1·Xt)(1 − Xt). -/
theorem ageing_curve_satisfies_rate_law (ts K0 K1 Ssum Xt : ℝ) (hts : 0 < ts) (hK0 : 0 < K0) (hK1 : 0 < K1)
    (eSsum : Ssum = K0 + K1)
    (eXt : Xt = K0 * (exp (Ssum * ts) - 1) / (K1 + K0 * exp (Ssum * ts))) :
    deriv (fun ts ↦ K0 * (exp ((K0 + K1) * ts) - 1) / (K1 + K0 * exp ((K0 + K1) * ts))) ts = (K0 + K1 * Xt) * (1 - Xt) := by
  subst eXt eSsum
  have hder : HasDerivAt (fun ts ↦ K0 * (exp ((K0 + K1) * ts) - 1) / (K1 + K0 * exp ((K0 + K1) * ts))) _ ts :=
    ((((hasDerivAt_id' _).const_mul (K0 + K1)).exp.sub_const 1).const_mul K0).fun_div ((((hasDerivAt_id' _).const_mul (K0 + K1)).exp.const_mul K0).const_add K1) (by positivity)
  rw [hder.deriv]
  field_simp
  ring

/-- On the ageing curve, the fraction of hydride remaining at time zero is 1. -/
theorem remaining_fraction_is_one_at_filling (K0 K1 : ℝ) (hK0 : 0 < K0) (hK1 : 0 < K1) :
    1 - K0 * (exp ((K0 + K1) * 0) - 1) / (K1 + K0 * exp ((K0 + K1) * 0)) = 1 := by
  norm_num

/-- On the ageing curve, the fraction of hydride remaining, 1 − Xt, equals Ssum/(K1 + K0·exp(Ssum·ts)). -/
theorem remaining_fraction_closed_form (ts K0 K1 Ssum Xt : ℝ) (hts : 0 < ts) (hK0 : 0 < K0) (hK1 : 0 < K1)
    (eSsum : Ssum = K0 + K1)
    (eXt : Xt = K0 * (exp (Ssum * ts) - 1) / (K1 + K0 * exp (Ssum * ts))) :
    1 - Xt = Ssum / (K1 + K0 * exp (Ssum * ts)) := by
  subst eXt eSsum
  field_simp
  ring

/-- At every positive time, the time derivative of the ageing curve equals K0·Ssum²·exp(Ssum·ts)/(K1 + K0·exp(Ssum·ts))². -/
theorem conversion_rate_as_function_of_time (ts K0 K1 Ssum : ℝ) (hts : 0 < ts) (hK0 : 0 < K0) (hK1 : 0 < K1) (eSsum : Ssum = K0 + K1) :
    deriv (fun ts ↦ K0 * (exp ((K0 + K1) * ts) - 1) / (K1 + K0 * exp ((K0 + K1) * ts))) ts = K0 * Ssum ^ 2 * exp (Ssum * ts) / (K1 + K0 * exp (Ssum * ts)) ^ 2 := by
  subst eSsum
  have hder : HasDerivAt (fun ts ↦ K0 * (exp ((K0 + K1) * ts) - 1) / (K1 + K0 * exp ((K0 + K1) * ts))) _ ts :=
    ((((hasDerivAt_id' _).const_mul (K0 + K1)).exp.sub_const 1).const_mul K0).fun_div ((((hasDerivAt_id' _).const_mul (K0 + K1)).exp.const_mul K0).const_add K1) (by positivity)
  rw [hder.deriv]
  ring

/-- With 1 − xs moles of germane and 2·xs moles of hydrogen per mole of charge, the mole fraction of hydrogen is 2·xs/(1 + xs). -/
theorem germane_hydrogen_fraction_from_conversion (xs : ℝ) (hxs : 0 < xs) (hne : 1 - xs + 2 * xs ≠ 0) :
    2 * xs / (1 - xs + 2 * xs) = 2 * xs / (1 + xs) := by
  ring

/-- For germane at pressure p = p0s·(1 + xs), with xs ≠ 1, the quotient (p − p0s)/(2·p0s − p) equals xs/(1 − xs), the ratio of decomposed to remaining hydride. -/
theorem germane_decomposed_to_remaining_ratio_from_pressure (p0s xs : ℝ) (hp0s : 0 < p0s) (hxs : 0 < xs) (hne : 2 * p0s - p0s * (1 + xs) ≠ 0)
    (hne1 : 1 - xs ≠ 0) :
    (p0s * (1 + xs) - p0s) / (2 * p0s - p0s * (1 + xs)) = xs / (1 - xs) := by
  grind

/-- For germane with hydrogen mole fraction y = 2·xs/(1 + xs), the conversion xs equals y/(2 − y). -/
theorem germane_conversion_from_hydrogen_fraction (xs : ℝ) (hxs : 0 < xs) (hne : 2 - 2 * xs / (1 + xs) ≠ 0) :
    2 * xs / (1 + xs) / (2 - 2 * xs / (1 + xs)) = xs := by
  field_simp
  ring

/-- The shelf-life expression ln[(K0 + K1·xs)/(K0·(1 − xs))]/(K0 + K1), differentiated with respect to the conversion limit xs, gives the reciprocal of the rate (K0 + K1·xs)(1 − xs), for positive xs ≠ 1. -/
theorem shelf_life_derivative_is_reciprocal_rate (K0 K1 xs : ℝ) (hK0 : 0 < K0) (hK1 : 0 < K1) (hxs : 0 < xs) (hne : K0 * (1 - xs) ≠ 0)
    (hne1 : (K0 + K1 * xs) * (1 - xs) ≠ 0) :
    deriv (fun xs ↦ log ((K0 + K1 * xs) / (K0 * (1 - xs))) / (K0 + K1)) xs = 1 / ((K0 + K1 * xs) * (1 - xs)) := by
  have hder : HasDerivAt (fun xs ↦ log ((K0 + K1 * xs) / (K0 * (1 - xs))) / (K0 + K1)) _ xs :=
    (((((hasDerivAt_id' _).const_mul K1).const_add K0).fun_div (((hasDerivAt_id' _).const_sub 1).const_mul K0) hne).log (by positivity)).div_const (K0 + K1)
  rw [hder.deriv]
  field_simp
  ring

/-- With n0s·(rhos + xs) moles of deposit, old and new together, the hydride consumed per unit time divided by the charge equals (K0 + K1·rhos + K1·xs)(1 − xs). This is the clean-vessel rate with K0 replaced by K0 + K1·rhos. -/
theorem old_deposit_shifts_initial_rate_constant (kws kds aas Aws Vs n0s rhos xs : ℝ) (hkws : 0 < kws) (hkds : 0 < kds) (haas : 0 < aas)
    (hAws : 0 < Aws) (hVs : 0 < Vs) (hn0s : 0 < n0s) (hrhos : 0 < rhos) (hxs : 0 < xs) :
    (kws * Aws + kds * aas * n0s * (rhos + xs)) * (n0s * (1 - xs) / Vs) / n0s = (kws * Aws / Vs + kds * aas * n0s / Vs * rhos + kds * aas * n0s / Vs * xs) * (1 - xs) := by
  field_simp
  ring

/-- With both rate constants multiplied by gs, the ageing curve gives at time ts the conversion that the original curve gives at time gs·ts. -/
theorem scaling_both_rate_constants_rescales_time (ts K0 K1 gs Ssum : ℝ) (hts : 0 < ts) (hK0 : 0 < K0) (hK1 : 0 < K1) (hgs : 0 < gs)
    (eSsum : Ssum = K0 + K1) :
    gs * K0 * (exp (gs * Ssum * ts) - 1) / (gs * K1 + gs * K0 * exp (gs * Ssum * ts)) = K0 * (exp ((K0 + K1) * (gs * ts)) - 1) / (K1 + K0 * exp ((K0 + K1) * (gs * ts))) := by
  subst eSsum
  field_simp

end AutocatalyticAgeingOfAStoredHydride
